import Mathlib

/-!
# Variance of a transistor's gate length averaged over a finite width

The local gate length of a transistor fluctuates across the gate width w about a fixed mean, with standard deviation s. Its covariance at two points a distance r apart is assumed to be s²·exp(−r/x), where x is the correlation length. The gate length averaged over the width then has a device-to-device variance σ² = s²·f, where the scaling function f depends only on the ratio u = w/x:

f = 2(u − 1 + exp(−u))/u².

The theorems take this closed form as given and rearrange it algebraically, for positive u, w and x. They separate the leading wide-gate term from the terms due to the two ends of the gate.
-/

open Real

namespace VarianceOfATransistorSGate

/-- For u > 0, the variance ratio f = 2(u − 1 + exp(−u))/u² equals the wide-gate term 2/u plus the end terms −2/u² + 2·exp(−u)/u². -/
theorem variance_ratio_eq_wide_gate_term_plus_end_terms (u f : ℝ) (hu : 0 < u) (ef : f = 2 * (u - 1 + exp (-u)) / u ^ 2) :
    f = 2 / u - 2 / u ^ 2 + 2 * exp (-u) / u ^ 2 := by
  subst ef
  field_simp

/-- For positive width w and correlation length x, the product of w and the variance ratio f at u = w/x equals 2x minus the end term 2x²(1 − exp(−w/x))/w. -/
theorem width_times_variance_ratio_eq_twice_correlation_length_minus_end_term (w x : ℝ) (hw : 0 < w) (hx : 0 < x) :
    w * (2 * (w / x - 1 + exp (-(w / x))) / (w / x) ^ 2) = 2 * x - 2 * x * x * (1 - exp ((-w) / x)) / w := by
  field_simp
  ring

end VarianceOfATransistorSGate
